import Mathlib

/-!
# Polynomial invariants of the point groups T_h and O_h

The point group T_h of pyrite consists of the 24 combinations of sign changes and cyclic permutations of the Cartesian coordinates x, y, z. Admitting all permutations gives O_h, of order 48. The primary invariants of both groups are taken as f1 = x² + y² + z², f2 = x²y² + y²z² + z²x² and f3 = x²y²z². The polynomial eta = (x² − y²)(x² − z²)(y² − z²), of degree six, is the nontrivial secondary invariant of T_h. The symbol w is the variable of a cubic polynomial whose coefficients are 1, −f1, f2 and −f3. The theorems are algebraic identities among these polynomials, stated for positive real x, y, z and w.
-/

open Real

namespace PolynomialInvariantsOfThePointGroups

/-- The cubic w³ − f1·w² + f2·w − f3 formed from the primary invariants factors as (w − x²)(w − y²)(w − z²). -/
theorem cubic_of_primary_invariants_factors_over_squared_coordinates (x y z w f1 f2 f3 : ℝ) (hx : 0 < x) (hy : 0 < y) (hz : 0 < z) (hw : 0 < w)
    (ef1 : f1 = x ^ 2 + y ^ 2 + z ^ 2)
    (ef2 : f2 = x ^ 2 * y ^ 2 + y ^ 2 * z ^ 2 + z ^ 2 * x ^ 2)
    (ef3 : f3 = x ^ 2 * y ^ 2 * z ^ 2) :
    (w - x ^ 2) * (w - y ^ 2) * (w - z ^ 2) = w ^ 3 - f1 * w ^ 2 + f2 * w - f3 := by
  subst ef3 ef2 ef1
  ring

/-- The cyclic permutation that replaces (x, y, z) by (y, z, x) leaves eta unchanged. -/
theorem eta_invariant_under_cyclic_permutation (x y z eta : ℝ) (hx : 0 < x) (hy : 0 < y) (hz : 0 < z)
    (eeta : eta = (x ^ 2 - y ^ 2) * (x ^ 2 - z ^ 2) * (y ^ 2 - z ^ 2)) :
    (y ^ 2 - z ^ 2) * (y ^ 2 - x ^ 2) * (z ^ 2 - x ^ 2) = eta := by
  subst eeta
  ring

/-- Exchanging x and y reverses the sign of eta. -/
theorem eta_odd_under_exchange_of_x_and_y (x y z eta : ℝ) (hx : 0 < x) (hy : 0 < y) (hz : 0 < z)
    (eeta : eta = (x ^ 2 - y ^ 2) * (x ^ 2 - z ^ 2) * (y ^ 2 - z ^ 2)) :
    (y ^ 2 - x ^ 2) * (y ^ 2 - z ^ 2) * (x ^ 2 - z ^ 2) = -eta := by
  subst eeta
  ring

/-- The square of the secondary invariant eta equals f1²·f2² − 4·f2³ − 4·f1³·f3 + 18·f1·f2·f3 − 27·f3², the discriminant of the cubic formed from the primary invariants. -/
theorem eta_squared_is_polynomial_in_primary_invariants (x y z eta f1 f2 f3 : ℝ) (hx : 0 < x) (hy : 0 < y) (hz : 0 < z)
    (eeta : eta = (x ^ 2 - y ^ 2) * (x ^ 2 - z ^ 2) * (y ^ 2 - z ^ 2))
    (ef1 : f1 = x ^ 2 + y ^ 2 + z ^ 2)
    (ef2 : f2 = x ^ 2 * y ^ 2 + y ^ 2 * z ^ 2 + z ^ 2 * x ^ 2)
    (ef3 : f3 = x ^ 2 * y ^ 2 * z ^ 2) :
    eta ^ 2 = f1 ^ 2 * f2 ^ 2 - 4 * f2 ^ 3 - 4 * f1 ^ 3 * f3 + 18 * f1 * f2 * f3 - 27 * f3 ^ 2 := by
  subst ef3 ef2 ef1 eeta
  ring

end PolynomialInvariantsOfThePointGroups
